import Mathlib

/-!
# Traces of powers of J_z and the Brillouin function: algebraic steps

An irreducible angular momentum J (in units of ħ) has J_z eigenvalues w = −j, …, j; Nj = 2j+1 counts them, and lam = j(j+1). Even powers have traces Tr J_z^(2p) = 2B_(2p+1)(j+1)/(2p+1), where B_n are Bernoulli polynomials; Ber3 and Ber5 are B₃(t) and B₅(t).

The magnetic moment −gμ_B·J is in canonical equilibrium at temperature T in a field of magnitude B along −z, and x = gμ_B·B/(k_B·T). With Z = Tr exp(xJ_z), the thermal mean of J_z is Jav = d(ln Z)/dx, which is j times the Brillouin function at jx. Its weak-field series begins (Nj²−1)x/12 − (Nj⁴−1)x³/720. It also equals the sum of 2x/(x²+a²) over a = 2πk/Nj, for positive integers k not divisible by Nj.

These formulas are taken as given; the theorems check algebraic steps in real variables.
-/

open Real

namespace TracesOfPowersOfJZ

/-- The expression j(j+1) − w(w−1), the squared norm of the lowering operator applied to a normalised J_z eigenvector with eigenvalue w, factorises as (j+w)(j−w+1). -/
theorem lowering_norm_squared_factorises (j w : ℝ) (hj : 0 < j) :
    j * (j + 1) - w * (w - 1) = (j + w) * (j - w + 1) := by
  ring

/-- The Bernoulli polynomial B₃(t) = t³ − 3t²/2 + t/2 equals t(t−1)(t−1/2), here for t > 0. -/
theorem bernoulli_three_factorises (t Ber3 : ℝ) (ht : 0 < t) (eBer3 : Ber3 = t ^ 3 - 3 * t ^ 2 / 2 + t / 2) :
    Ber3 = t * (t - 1) * (t - 1 / 2) := by
  subst eBer3
  ring

/-- The Bernoulli polynomial B₅(t) = t⁵ − 5t⁴/2 + 5t³/3 − t/6 equals t(t−1)(t−1/2)(t²−t−1/3), here for t > 0. -/
theorem bernoulli_five_factorises (t Ber5 : ℝ) (ht : 0 < t) (eBer5 : Ber5 = t ^ 5 - 5 * t ^ 4 / 2 + 5 * t ^ 3 / 3 - t / 6) :
    Ber5 = t * (t - 1) * (t - 1 / 2) * (t ^ 2 - t - 1 / 3) := by
  subst eBer5
  ring

/-- The expression 2B₃(j+1)/3 for the trace of J_z² equals Nj·lam/3. -/
theorem bernoulli_expression_for_trace_jz_squared (j Nj lam : ℝ) (hj : 0 < j) (eNj : Nj = 2 * j + 1) (elam : lam = j * (j + 1)) :
    2 * ((j + 1) ^ 3 - 3 * (j + 1) ^ 2 / 2 + (j + 1) / 2) / 3 = Nj * lam / 3 := by
  subst elam eNj
  ring

/-- The expression 2B₅(j+1)/5 for the trace of J_z⁴ equals Nj·lam·(3·lam−1)/15. -/
theorem bernoulli_expression_for_trace_jz_fourth (j Nj lam : ℝ) (hj : 0 < j) (eNj : Nj = 2 * j + 1) (elam : lam = j * (j + 1)) :
    2 * ((j + 1) ^ 5 - 5 * (j + 1) ^ 4 / 2 + 5 * (j + 1) ^ 3 / 3 - (j + 1) / 6) / 5 = Nj * lam * (3 * lam - 1) / 15 := by
  subst elam eNj
  ring

/-- For x > 0, the thermal mean Jav = (Nj/2)·coth(Nj·x/2) − (1/2)·coth(x/2) equals (Nj/2)·L(Nj·x/2) − (1/2)·L(x/2), where L(u) = coth u − 1/u is the Langevin function. -/
theorem mean_jz_as_difference_of_langevin_terms (x j Nj Jav : ℝ) (hx : 0 < x) (hj : 0 < j) (eNj : Nj = 2 * j + 1)
    (eJav : Jav = Nj / 2 / tanh (Nj * x / 2) - 1 / (2 * tanh (x / 2))) :
    Jav = Nj / 2 * (1 / tanh (Nj * x / 2) - 1 / (Nj * x / 2)) - (1 / tanh (x / 2) - 1 / (x / 2)) / 2 := by
  subst eJav eNj
  field_simp
  ring

/-- The coefficient lam/3 of x in the weak-field series of the mean of J_z equals (Nj²−1)/12. -/
theorem curie_coefficient_in_terms_of_dimension (j Nj lam : ℝ) (hj : 0 < j) (eNj : Nj = 2 * j + 1) (elam : lam = j * (j + 1)) :
    lam / 3 = (Nj ^ 2 - 1) / 12 := by
  subst elam eNj
  ring

/-- The combination lam·(3·lam−1)/15 − 3(lam/3)², which is the coefficient of x⁴/24 in ln Z, equals −lam·(2·lam+1)/15. -/
theorem quartic_coefficient_of_log_partition_function (j lam : ℝ) (hj : 0 < j) (elam : lam = j * (j + 1)) :
    lam * (3 * lam - 1) / 15 - 3 * (lam / 3) ^ 2 = (-lam) * (2 * lam + 1) / 15 := by
  subst elam
  ring

/-- The quantity lam·(2·lam+1)/15, the negative of the coefficient of x⁴/24 in ln Z, equals (Nj⁴−1)/120. -/
theorem negated_quartic_coefficient_in_terms_of_dimension (j Nj lam : ℝ) (hj : 0 < j) (eNj : Nj = 2 * j + 1) (elam : lam = j * (j + 1)) :
    lam * (2 * lam + 1) / 15 = (Nj ^ 4 - 1) / 120 := by
  subst elam eNj
  ring

/-- In the weak-field series of the mean of J_z, the magnitude (Nj⁴−1)/720 of the cubic coefficient divided by the linear coefficient (Nj²−1)/12 equals (Nj²+1)/60. -/
theorem ratio_of_cubic_to_linear_coefficient_magnitudes (j Nj : ℝ) (hj : 0 < j) (hne : (Nj ^ 2 - 1) / 12 ≠ 0) (eNj : Nj = 2 * j + 1) :
    (Nj ^ 4 - 1) / 720 / ((Nj ^ 2 - 1) / 12) = (Nj ^ 2 + 1) / 60 := by
  subst eNj
  grind

/-- For positive x and a, the fraction 1/(x²+a²) minus its two-term expansion 1/a² − x²/a⁴ equals x⁴/(a⁴(x²+a²)). -/
theorem partial_fraction_two_term_remainder (x a : ℝ) (hx : 0 < x) (ha : 0 < a) :
    1 / (x ^ 2 + a ^ 2) - (1 / a ^ 2 - x ^ 2 / a ^ 4) = x ^ 4 / (a ^ 4 * (x ^ 2 + a ^ 2)) := by
  field_simp
  ring

end TracesOfPowersOfJZ
